import Mathlib

/-!
# Misfit energy of an elastic sphere in an infinite matrix

A solute atom in a metal is modelled as an elastic sphere forced into a hole of a different size in an infinite isotropic matrix. Linear elasticity, small strains, a bonded interface and zero external pressure are assumed. K1 and G1 are the bulk and shear moduli of the matrix, and K2 is the bulk modulus of the sphere. V1 is the volume of the unstressed hole and V2 that of the free sphere. At distance r from the centre, the matrix has the outward radial displacement um = A2/r². The interface pressure is pp, positive in compression, and Eform is the stored elastic energy of both bodies. On assembly the hole grows in volume by y and the sphere shrinks by V2 − V1 − y; ystar is the equilibrium value of y. The relative volume misfit is eta = (V2 − V1)/V1.
-/

open Real

namespace MisfitEnergyOfAnElasticSphere

/-- For the radial displacement A2/r² in the matrix, the radial stress is −4·G1·A2/r³. -/
theorem radial_stress_in_matrix (r A2 K1 G1 um : ℝ) (hr : 0 < r) (hA2 : 0 < A2) (hK1 : 0 < K1) (hG1 : 0 < G1)
    (eum : um = A2 / r ^ 2) :
    (K1 - 2 * G1 / 3) * (deriv (fun r ↦ A2 / r ^ 2) r + 2 * um / r) + 2 * G1 * deriv (fun r ↦ A2 / r ^ 2) r = (-4) * G1 * A2 / r ^ 3 := by
  subst eum
  have hder : HasDerivAt (fun r ↦ A2 / r ^ 2) _ r :=
    (hasDerivAt_const _ A2).fun_div ((hasDerivAt_id' _).fun_pow 2) (by positivity)
  rw [hder.deriv]
  field_simp
  ring

/-- At the pressure pp, the growth of the hole and the shrinkage of the sphere add up to the volume misfit V2 − V1. -/
theorem volume_changes_at_interface_pressure_sum_to_misfit (G1 K2 V1 V2 pp : ℝ) (hG1 : 0 < G1) (hK2 : 0 < K2) (hV1 : 0 < V1) (hV2 : 0 < V2)
    (epp : pp = 4 * K2 * G1 * (V2 - V1) / (3 * K2 * V1 + 4 * G1 * V2)) :
    pp * (3 * V1 / (4 * G1) + V2 / K2) = V2 - V1 := by
  subst epp
  field_simp

/-- Half the product of the interface pressure and the volume misfit equals the stored energy Eform. -/
theorem half_pressure_times_misfit_eq_stored_energy (G1 K2 V1 V2 Eform pp : ℝ) (hG1 : 0 < G1) (hK2 : 0 < K2) (hV1 : 0 < V1) (hV2 : 0 < V2)
    (eEform : Eform = 2 * K2 * G1 * (V2 - V1) ^ 2 / (3 * K2 * V1 + 4 * G1 * V2))
    (epp : pp = 4 * K2 * G1 * (V2 - V1) / (3 * K2 * V1 + 4 * G1 * V2)) :
    pp * (V2 - V1) / 2 = Eform := by
  subst epp eEform
  ring

/-- The derivative of the total elastic energy with respect to the hole growth y is zero at y = ystar. -/
theorem energy_stationary_at_equilibrium_hole_growth (G1 K2 V1 V2 ystar : ℝ) (hG1 : 0 < G1) (hK2 : 0 < K2) (hV1 : 0 < V1) (hV2 : 0 < V2)
    (eystar : ystar = 3 * K2 * V1 * (V2 - V1) / (3 * K2 * V1 + 4 * G1 * V2)) :
    deriv (fun y ↦ 2 * G1 * y ^ 2 / (3 * V1) + K2 * (V2 - V1 - y) ^ 2 / (2 * V2)) ystar = 0 := by
  subst eystar
  have hder : HasDerivAt (fun y ↦ 2 * G1 * y ^ 2 / (3 * V1) + K2 * (V2 - V1 - y) ^ 2 / (2 * V2)) _ (3 * K2 * V1 * (V2 - V1) / (3 * K2 * V1 + 4 * G1 * V2)) :=
    ((((hasDerivAt_id' _).fun_pow 2).const_mul (2 * G1)).div_const (3 * V1)).fun_add (((((hasDerivAt_id' _).const_sub (V2 - V1)).fun_pow 2).const_mul K2).div_const (2 * V2))
  rw [hder.deriv]
  field_simp
  ring

/-- At the hole growth ystar, the energies of the matrix and the sphere add up to Eform. -/
theorem energy_at_equilibrium_hole_growth (G1 K2 V1 V2 Eform ystar : ℝ) (hG1 : 0 < G1) (hK2 : 0 < K2) (hV1 : 0 < V1) (hV2 : 0 < V2)
    (eEform : Eform = 2 * K2 * G1 * (V2 - V1) ^ 2 / (3 * K2 * V1 + 4 * G1 * V2))
    (eystar : ystar = 3 * K2 * V1 * (V2 - V1) / (3 * K2 * V1 + 4 * G1 * V2)) :
    2 * G1 * ystar ^ 2 / (3 * V1) + K2 * (V2 - V1 - ystar) ^ 2 / (2 * V2) = Eform := by
  subst eystar eEform
  field_simp
  ring

/-- For an oversized sphere of volume V1·(1 + eta), the stored energy equals 2·K2·G1·V1·eta² / (3·K2 + 4·G1·(1 + eta)). -/
theorem stored_energy_in_terms_of_relative_misfit (G1 K2 V1 eta : ℝ) (hG1 : 0 < G1) (hK2 : 0 < K2) (hV1 : 0 < V1) (heta : 0 < eta) :
    2 * K2 * G1 * (V1 * (1 + eta) - V1) ^ 2 / (3 * K2 * V1 + 4 * G1 * (V1 * (1 + eta))) = 2 * K2 * G1 * V1 * eta ^ 2 / (3 * K2 + 4 * G1 * (1 + eta)) := by
  field_simp
  ring

end MisfitEnergyOfAnElasticSphere
